import Mathlib

/-!
# Planar ion-matrix sheath: wall field and thermal electrons

A planar conducting wafer borders a uniform plasma of singly charged, immobile ions of density nn. Its potential is stepped to −U relative to the bulk plasma, with U > 0. In SI units, q is the elementary charge and ep the vacuum permittivity; x is the distance from the wafer into the plasma.

If all electrons have left a layer next to the wafer, and potential and field vanish at its edge, Poisson's equation gives the potential φ(x) = −U(1 − x/sm)² in the layer, whose thickness is sm = √(2·ep·U/(q·nn)).

If instead the electrons are in thermal equilibrium, their density is nn·exp(p/th), where p is the local potential and th = k_B·Tₑ/q is the electron temperature expressed as a voltage. Poisson's equation then reads d²φ/dx² = −(q·nn/ep)(1 − exp(p/th)). These potential and density profiles are taken as given.
-/

open Real

namespace PlanarIonMatrixSheathWallField

/-- The derivative with respect to x of the parabolic sheath potential at the wafer, x = 0, is 2U/sm. This is the magnitude of the wall field. -/
theorem potential_slope_at_wafer_eq_twice_voltage_over_thickness (nn U q ep sm : ℝ) (hnn : 0 < nn) (hU : 0 < U) (hq : 0 < q) (hep : 0 < ep)
    (esm : sm = √(2 * ep * U / (q * nn))) :
    deriv (fun x ↦ (-U) * (1 - x / √(2 * ep * U / (q * nn))) ^ 2) 0 = 2 * U / sm := by
  subst esm
  have hder : HasDerivAt (fun x ↦ (-U) * (1 - x / √(2 * ep * U / (q * nn))) ^ 2) _ 0 :=
    ((((hasDerivAt_id' _).div_const (√(2 * ep * U / (q * nn)))).const_sub 1).fun_pow 2).const_mul (-U)
  rw [hder.deriv]
  ring

/-- For thermal electrons, the expression (q·nn/ep)(−p − th(1 − exp(p/th))) has as its derivative with respect to the potential p the right-hand side of Poisson's equation, −(q·nn/ep)(1 − exp(p/th)). -/
theorem first_integral_expression_has_derivative_poisson_rhs (nn q ep th p : ℝ) (hnn : 0 < nn) (hq : 0 < q) (hep : 0 < ep) (hth : 0 < th) :
    deriv (fun p ↦ q * nn / ep * ((-p) - th * (1 - exp (p / th)))) p = (-q) * nn / ep * (1 - exp (p / th)) := by
  have hder : HasDerivAt (fun p ↦ q * nn / ep * ((-p) - th * (1 - exp (p / th)))) _ p :=
    ((hasDerivAt_id' _).fun_neg.fun_sub ((((hasDerivAt_id' _).div_const th).exp.const_sub 1).const_mul th)).const_mul (q * nn / ep)
  rw [hder.deriv]
  field_simp
  ring

end PlanarIonMatrixSheathWallField
